import Mathlib

/-!
# Taylor–Aris dispersion: relative corrections to the molecular, ballistic and Taylor variances

A dilute solute of diffusivity D, initially uniform over one cross-section, is carried by steady flow u along a straight channel with reflecting walls. Let ℓ be the tube radius or plate gap, U₀ the mean speed (wall speed for Couette flow), ⟨·⟩ the cross-section average, and w = (u−⟨u⟩)/U₀. With dimensionless time tau = Dt/ℓ² and Péclet number P = U₀ℓ/D, the axial variance is σ²/ℓ² = 2·tau + P²·F.

These forms of F are assumed. At short times F ≈ Aa·tau² − Bb·tau³/3, with Aa = ⟨w²⟩ and Bb = ⟨(∇w)²⟩ (gradients in units of ℓ). At all times F = 2(Kk·tau − Mm) + z, where the positive remainder z decays exponentially, Kk = ⟨wχ⟩ and Mm = ⟨χ²⟩. Here −∇²χ = w, with ⟨χ⟩ = 0 and zero normal derivative at the walls.
-/

open Real

namespace TaylorArisDispersionRelativeCorrectionsTo

/-- The sum of the molecular term 2·tau and the ballistic term P²·Aa·tau², divided by the molecular term, equals 1 + tau/τ₁, where τ₁ = 2/(Aa·P²) is the crossover time between them. -/
theorem short_time_variance_over_molecular_term (tau P Aa : ℝ) (htau : 0 < tau) (hP : 0 < P) (hAa : 0 < Aa) :
    (2 * tau + P ^ 2 * Aa * tau ^ 2) / (2 * tau) = 1 + tau / (2 / (Aa * P ^ 2)) := by
  field_simp

/-- The short-time variance through third order in tau, divided by the ballistic term P²·Aa·tau², equals 1 + τ₁/tau − Bb·tau/(3·Aa), where τ₁ = 2/(Aa·P²). -/
theorem short_time_variance_over_ballistic_term (tau P Aa Bb : ℝ) (htau : 0 < tau) (hP : 0 < P) (hAa : 0 < Aa) (hBb : 0 < Bb) :
    (2 * tau + P ^ 2 * (Aa * tau ^ 2 - Bb * tau ^ 3 / 3)) / (P ^ 2 * Aa * tau ^ 2) = 1 + 2 / (Aa * P ^ 2) / tau - Bb * tau / (3 * Aa) := by
  field_simp
  ring

/-- The long-time variance without the remainder z, divided by the Taylor term 2·Kk·P²·tau, equals 1 + 1/(Kk·P²) − Mm/(Kk·tau). -/
theorem long_time_variance_over_taylor_term (tau P Kk Mm : ℝ) (htau : 0 < tau) (hP : 0 < P) (hKk : 0 < Kk) (hMm : 0 < Mm) :
    (2 * tau + P ^ 2 * (2 * Kk * tau - 2 * Mm)) / (2 * Kk * P ^ 2 * tau) = 1 + 1 / (Kk * P ^ 2) - Mm / (Kk * tau) := by
  field_simp
  ring

/-- For Poiseuille flow in a tube, where Kk = 1/48 and Mm = 1/720, the variance including the remainder z, divided by the Taylor term P²·tau/24, equals 1 + 48/P² − 1/(15·tau) + 24·z/tau. -/
theorem tube_variance_over_taylor_term (z tau P : ℝ) (hz : 0 < z) (htau : 0 < tau) (hP : 0 < P) :
    (2 * tau + P ^ 2 * (tau / 24 - 1 / 360 + z)) / (P ^ 2 * tau / 24) = 1 + 48 / P ^ 2 - 1 / (15 * tau) + 24 * z / tau := by
  field_simp
  ring

end TaylorArisDispersionRelativeCorrectionsTo
